import Mathlib

/-!
# Stefan flow and precursor depletion between two wafers

A precursor A diffuses inward from the edge between two parallel wafers of radius R and gap width d. Both faces consume it at the molar rate kCx per unit area, and each molecule yields n molecules of the only other gas, B. The state is steady and axisymmetric, and the gas is ideal at uniform temperature and pressure.

C is the total molar concentration, Dg the constant binary diffusion coefficient, x the mole fraction of A (uniform across the gap), g = dx/dr its radial derivative, and NA the molar flux of A, positive outward. The flux of B is −n·NA.

xe is the mole fraction of A at the wafer edge, and s = 1 + (n − 1)·xe. For weak depletion, x/xe is expanded in powers of φ = kR²/(2·Dg·d) at fixed n and xe.
-/

open Real

namespace StefanFlowAndPrecursorDepletionBetween

/-- The flux NA = −C·Dg·g/(1 + (n − 1)·x) satisfies Fick's law with flow: it is the sum of the diffusive flux −C·Dg·g and the share x of the total flux NA − n·NA. -/
theorem flux_satisfies_fick_law_with_stefan_flow (n x C Dg g NA : ℝ) (hn : 0 < n) (hx : 0 < x) (hC : 0 < C) (hDg : 0 < Dg) (hg : 0 < g)
    (hne : 1 + (n - 1) * x ≠ 0) (eNA : NA = (-C) * Dg * g / (1 + (n - 1) * x)) :
    NA = (-C) * Dg * g + x * (NA - n * NA) := by
  subst eNA
  field_simp
  ring

/-- The φ² coefficient of x/xe, written as a polynomial in r/R and evaluated at the wafer centre r/R = 0, equals s·(5s − 2)/4. -/
theorem second_order_depletion_coefficient_at_centre (n xe s : ℝ) (hn : 0 < n) (hxe : 0 < xe) (es : s = 1 + (n - 1) * xe) :
    (1 + (n - 1) * xe) * ((1 + (n - 1) * xe) * (1 - 0 ^ 2) * (3 - 0 ^ 2) / 4 + (n - 1) * xe * (1 - 0 ^ 2) ^ 2 / 2) = s * (5 * s - 2) / 4 := by
  subst es
  ring

end StefanFlowAndPrecursorDepletionBetween
